import Mathlib

/-!
# Uniform parallel hard cubes, squares and rods from the cavity-based density functional

Aligned hard cubes of edge σ are described by an approximate free-energy functional: an assumed form, fixed by the free energy of a cavity holding at most one particle. Confinement reduces it to functionals for squares and rods. Its uniform-fluid results are taken as premises here.

The symbol x is the packing fraction: ρσ³ for cubes, ρσ² for squares and ρσ for rods, with ρ the number density in that dimension. Physically 0 < x < 1. Also tt = x/(1 − x), and log is the natural logarithm.

The excess free energy per particle, in units of kT, is f = −log(1 − x) + x/(1 − x) for squares and f = −log(1 − x) for rods. The compressibility factor P/(ρkT), with P the pressure, is 1 + x·df/dx; it is Z3 for cubes and Z2 for squares. The excess chemical potential in units of kT is d(xf)/dx, called mu2 for squares.
-/

open Real

namespace UniformParallelHardCubesSquaresAnd

/-- For cubes with compressibility factor Z3 = (1 + x)/(1 − x)³, the excess over the ideal-gas value is Z3 − 1 = 4·tt + 5·tt² + 2·tt³. -/
theorem cube_compressibility_factor_sub_one_eq_cubic (x Z3 tt : ℝ) (hx : 0 < x) (hne : (1 - x) ^ 3 ≠ 0) (hne1 : 1 - x ≠ 0)
    (eZ3 : Z3 = (1 + x) / (1 - x) ^ 3) (ett : tt = x / (1 - x)) :
    Z3 - 1 = 4 * tt + 5 * tt ^ 2 + 2 * tt ^ 3 := by
  subst ett eZ3
  field_simp
  ring

/-- For squares with excess free energy per particle f = −log(1 − x) + x/(1 − x), the compressibility factor 1 + x·df/dx equals Z2 = 1/(1 − x)². -/
theorem square_compressibility_factor_from_free_energy (x Z2 : ℝ) (hx : 0 < x) (hne : (1 - x) ^ 2 ≠ 0) (hne1 : 1 - x ≠ 0)
    (eZ2 : Z2 = 1 / (1 - x) ^ 2) :
    1 + x * deriv (fun x ↦ (-log (1 - x)) + x / (1 - x)) x = Z2 := by
  subst eZ2
  have hder : HasDerivAt (fun x ↦ (-log (1 - x)) + x / (1 - x)) _ x :=
    (((hasDerivAt_id' _).const_sub 1).log hne1).fun_neg.fun_add ((hasDerivAt_id' _).fun_div ((hasDerivAt_id' _).const_sub 1) hne1)
  rw [hder.deriv]
  field_simp
  ring

/-- For squares with excess free energy per particle f = −log(1 − x) + x/(1 − x), the excess chemical potential d(xf)/dx equals mu2 = −log(1 − x) + 3·tt + tt². -/
theorem square_excess_chemical_potential_from_free_energy (x tt mu2 : ℝ) (hx : 0 < x) (hne : 1 - x ≠ 0) (ett : tt = x / (1 - x))
    (emu2 : mu2 = (-log (1 - x)) + 3 * tt + tt ^ 2) :
    deriv (fun x ↦ x * ((-log (1 - x)) + x / (1 - x))) x = mu2 := by
  subst emu2 ett
  have hder : HasDerivAt (fun x ↦ x * ((-log (1 - x)) + x / (1 - x))) _ x :=
    (hasDerivAt_id' _).fun_mul ((((hasDerivAt_id' _).const_sub 1).log hne).fun_neg.fun_add ((hasDerivAt_id' _).fun_div ((hasDerivAt_id' _).const_sub 1) hne))
  rw [hder.deriv]
  field_simp
  ring

/-- For rods with excess free energy per particle f = −log(1 − x), the compressibility factor 1 + x·df/dx equals 1/(1 − x). -/
theorem rod_compressibility_factor_from_free_energy (x : ℝ) (hx : 0 < x) (hne : 1 - x ≠ 0) :
    1 + x * deriv (fun x ↦ -log (1 - x)) x = 1 / (1 - x) := by
  have hder : HasDerivAt (fun x ↦ -log (1 - x)) _ x :=
    (((hasDerivAt_id' _).const_sub 1).log hne).fun_neg
  rw [hder.deriv]
  field_simp
  ring

end UniformParallelHardCubesSquaresAnd
